import Mathlib

/-!
# Transfer function of a driven uniform RC line with a capacitive load

A voltage source with series resistance R_d drives a uniform line of total resistance R and total capacitance C, which ends in a load capacitance C_L to ground. The line has no inductance or leakage, and all capacitances start discharged. Voltages are Laplace transforms at real s > 0.

The symbols are q = √(sRC), b = C_L/C and a = R_d/R. The position x is the distance from the driver divided by the line length, so x = 0 is the driver end and x = 1 the load end. The voltage at x divided by the load voltage is taken to be cosh(q(1 − x)) + b·q·sinh(q(1 − x)). Its negative derivative with respect to x is R times the current towards the load, divided by the load voltage. The symbol den is the source voltage divided by the load voltage, the reciprocal of the transfer function.
-/

open Real

namespace TransferFunctionOfADrivenUniform

/-- At the load end, the negative derivative of the voltage ratio with respect to x is b·q², which equals s·R·C_L. This is the value that the current into the load capacitance requires. -/
theorem neg_voltage_slope_at_load_end (q b : ℝ) (hq : 0 < q) (hb : 0 < b) :
    -deriv (fun x ↦ cosh (q * (1 - x)) + b * q * sinh (q * (1 - x))) 1 = b * q ^ 2 := by
  have hder : HasDerivAt (fun x ↦ cosh (q * (1 - x)) + b * q * sinh (q * (1 - x))) _ 1 :=
    (((hasDerivAt_id' _).const_sub 1).const_mul q).cosh.fun_add ((((hasDerivAt_id' _).const_sub 1).const_mul q).sinh.const_mul (b * q))
  rw [hder.deriv]
  simp
  ring

/-- If the source voltage is the voltage at the driver end of the line plus the drop across the driver resistance, its ratio to the load voltage is cosh q + b·q·sinh q + a·q·(sinh q + b·q·cosh q). -/
theorem source_to_load_voltage_ratio (q a b den : ℝ) (hq : 0 < q) (ha : 0 < a) (hb : 0 < b)
    (eden : den = cosh (q * (1 - 0)) + b * q * sinh (q * (1 - 0)) - a * deriv (fun x ↦ cosh (q * (1 - x)) + b * q * sinh (q * (1 - x))) 0) :
    den = cosh q + b * q * sinh q + a * q * (sinh q + b * q * cosh q) := by
  subst eden
  have hder : HasDerivAt (fun x ↦ cosh (q * (1 - x)) + b * q * sinh (q * (1 - x))) _ 0 :=
    (((hasDerivAt_id' _).const_sub 1).const_mul q).cosh.fun_add ((((hasDerivAt_id' _).const_sub 1).const_mul q).sinh.const_mul (b * q))
  rw [hder.deriv]
  ring

end TransferFunctionOfADrivenUniform
